import Mathlib

/-!
# Mean displacement counts for a flat recoil spectrum in the Kinchin–Pease model

An elastic collision gives an atom of a solid a recoil energy distributed uniformly between 0 and the maximum recoil energy L. A cascade of independent binary collisions follows, with uniformly distributed energy transfers and no losses. The displacement threshold energy is a. An atom with energy below 2a is followed no further and counts as displaced if its energy is at least a.

In this model the mean number of displaced atoms per elastic collision is L/(4a) for L ≥ 2a and 1 − a/L for a ≤ L ≤ 2a. If the first recoiling atom passes any energy above a cutoff energy Lc to electrons before its first collision, with 2a ≤ Lc ≤ L, the mean count is (Lc/(2a))(1 − Lc/(2L)). These expressions for the counts are taken as given here.
-/

open Real

namespace MeanDisplacementCountsForAFlat

/-- For positive threshold a and maximum recoil energy L, the linear expression L/(4a) for the displacement count minus the narrow-spectrum expression 1 − a/L equals (L − 2a)²/(4aL). -/
theorem linear_count_sub_narrow_spectrum_count (a L : ℝ) (ha : 0 < a) (hL : 0 < L) :
    L / (4 * a) - (1 - a / L) = (L - 2 * a) ^ 2 / (4 * a * L) := by
  field_simp
  ring

/-- For positive a, L and Lc, the expression (Lc/(2a))(1 − Lc/(2L)) for the displacement count with an electronic cutoff, divided by the loss-free expression L/(4a), equals 1 − (1 − Lc/L)², which does not depend on the threshold a. -/
theorem cutoff_count_to_loss_free_count_ratio (a L Lc : ℝ) (ha : 0 < a) (hL : 0 < L) (hLc : 0 < Lc) :
    Lc / (2 * a) * (1 - Lc / (2 * L)) / (L / (4 * a)) = 1 - (1 - Lc / L) ^ 2 := by
  field_simp
  ring

end MeanDisplacementCountsForAFlat
